# If $k^{8/3}n_k\to A$, the occupation beyond $K$ natural orbitals, times $K^{5/3}$, tends to $3A/5$

When a correlated electronic-structure calculation keeps only the first $K$ natural orbitals, the occupation left out can be estimated from the decay of the occupation numbers $n_k$. If $k^{8/3}n_k\to A$, the estimate is $\tfrac{3A}{5}K^{-5/3}$. The exponent $8/3$ stands for the effect of the electron–electron cusp, the kink in the wavefunction where two electrons of opposite spin meet.

The decay law is assumed here, not derived from the cusp of an actual wavefunction. It concerns the infinite sequence of occupations: a finite basis has only finitely many nonzero $n_k$, which forces $A=0$.

```lean
import Mathlib

open Filter Topology

namespace NaturalOccupationTail

noncomputable section
```

## The occupation left out

Write the truncated occupation as

$$T_K=\sum_{k>K}n_k=\sum_{j\ge0}n_{K+j+1}.$$

In Lean, `n : ℕ → ℝ` is any real sequence. Orbitals are numbered from 1, so the entry `n 0` plays no role. Neither nonnegativity nor an upper bound on the occupations is required.

```lean
/-- The truncated occupation: the sum of the occupation numbers `n k` over all natural orbitals
`k > K` if these are summable, and zero otherwise. -/
def truncatedOccupation (n : ℕ → ℝ) (K : ℕ) : ℝ := ∑' j, n (K + j + 1)
```

Lean gives a divergent `∑'` the value zero, so the theorems below state summability alongside the tail estimate. For a summable sequence, splitting the total after $K$ terms gives

$$\sum_{k\ge1}n_k-\sum_{k=1}^{K}n_k=T_K.$$

```lean
/-- For summable occupation numbers, the truncated occupation is the total occupation of the
orbitals `1, 2, …` minus the occupation of the first `K` of them. -/
theorem total_sub_retained {n : ℕ → ℝ} (hn : Summable n) (K : ℕ) :
    ∑' k, n (k + 1) - ∑ k ∈ Finset.range K, n (k + 1) = truncatedOccupation n K := by
  have hs : Summable (fun k => n (k + 1)) := (summable_nat_add_iff 1).2 hn
  have h : ∑ k ∈ Finset.range K, n (k + 1) + ∑' k, n (k + K + 1) = ∑' k, n (k + 1) :=
    hs.sum_add_tsum_nat_add K
  have e : truncatedOccupation n K = ∑' k, n (k + K + 1) := by
    unfold truncatedOccupation
    simp only [Nat.add_comm K]
  rw [e, ← h, add_sub_cancel_left]
```

## A comparison series that telescopes

Let $g_k$ tend to zero without increasing from $K$ on. Then

$$\sum_{j=0}^{m-1}(g_{K+j}-g_{K+j+1})=g_K-g_{K+m}\longrightarrow g_K\qquad(m\to\infty).$$

The proof obtains the finite sum by induction on $m$. Since the terms are nonnegative, convergence of these partial sums suffices for `HasSum`.

```lean
/-- If `g` tends to zero and does not increase from `K` on, its successive decrements from `K`
on sum to `g K`. -/
theorem hasSum_decrement {g : ℕ → ℝ} {K : ℕ} (hg : ∀ k, K ≤ k → g (k + 1) ≤ g k)
    (h0 : Tendsto g atTop (𝓝 0)) :
    HasSum (fun j => g (K + j) - g (K + j + 1)) (g K) := by
  rw [hasSum_iff_tendsto_nat_of_nonneg
    (fun j => sub_nonneg.2 (hg _ (Nat.le_add_right K j)))]
  -- the partial sums telescope
  have hs : ∀ m, ∑ j ∈ Finset.range m, (g (K + j) - g (K + j + 1)) = g K - g (K + m) := by
    intro m
    induction m with
    | zero => simp
    | succ m ih =>
      rw [Finset.sum_range_succ, ih, sub_add_sub_cancel]
      rfl
  simp only [hs]
  have h1 : Tendsto (fun m => g (K + m)) atTop (𝓝 0) :=
    h0.comp (tendsto_atTop_mono (fun m => Nat.le_add_left m K) tendsto_id)
  have h2 := (tendsto_const_nhds (x := g K)).sub h1
  rwa [sub_zero] at h2
```

Put $d_k=g_k-g_{k+1}$, and suppose that $|n_{k+1}-Ld_k|\le\varepsilon d_k$ for all $k\ge K$, with real constants $L$ and $\varepsilon$. The remainders $n_{k+1}-Ld_k$ are then absolutely summable, and

$$|T_K-Lg_K|=\Big|\sum_{k\ge K}(n_{k+1}-Ld_k)\Big|\le\varepsilon\sum_{k\ge K}d_k=\varepsilon g_K.$$

Lean adds the comparison series back to the remainders to get summability beyond $K$. The finitely many earlier terms don't affect it.

```lean
/-- Let `g` tend to zero without increasing from `K` on. If each occupation beyond `K` equals
`L` times the decrement of `g` up to `ε` times that decrement, then the occupations are summable
and the truncated occupation equals `L * g K` up to `ε * g K`. -/
theorem tail_comparison {n g : ℕ → ℝ} {K : ℕ} {L ε : ℝ}
    (hg : ∀ k, K ≤ k → g (k + 1) ≤ g k) (h0 : Tendsto g atTop (𝓝 0))
    (hn : ∀ k, K ≤ k → |n (k + 1) - L * (g k - g (k + 1))| ≤ ε * (g k - g (k + 1))) :
    Summable n ∧ |truncatedOccupation n K - L * g K| ≤ ε * g K := by
  have hd := hasSum_decrement hg h0
  have hb : ∀ j, ‖n (K + j + 1) - L * (g (K + j) - g (K + j + 1))‖
      ≤ ε * (g (K + j) - g (K + j + 1)) := by
    intro j
    rw [Real.norm_eq_abs]
    exact hn _ (Nat.le_add_right K j)
  have hr : Summable (fun j => n (K + j + 1) - L * (g (K + j) - g (K + j + 1))) :=
    Summable.of_norm_bounded (g := fun j => ε * (g (K + j) - g (K + j + 1)))
      (hd.mul_left ε).summable hb
  -- add the comparison series back to the remainder
  have hs : HasSum (fun j => n (K + j + 1))
      (∑' j, (n (K + j + 1) - L * (g (K + j) - g (K + j + 1))) + L * g K) := by
    convert hr.hasSum.add (hd.mul_left L) using 1
    funext j
    simp only [sub_add_cancel]
  constructor
  · have h1 : Summable (fun j => n (j + (K + 1))) := by
      convert hs.summable using 1
      funext j
      exact congrArg n (by omega)
    exact (summable_nat_add_iff (K + 1)).1 h1
  · rw [truncatedOccupation, hs.tsum_eq, add_sub_cancel_right, ← Real.norm_eq_abs]
    exact tsum_of_norm_bounded (hd.mul_left ε) hb
```

## From limits to a bound on the tail

Suppose that, for positive weights $w_k$, $w_kn_{k+1}\to A$ and $w_kd_k\to s>0$. For any $\varepsilon>0$,

$$\Big|w_kn_{k+1}-\frac As w_kd_k\Big|-\varepsilon w_kd_k\longrightarrow-\varepsilon s<0.$$

The left side is therefore negative for all large $k$. Dividing by $w_k$ gives the previous hypothesis with $L=A/s$. In the statement, `∀ᶠ K in atTop` means "for all sufficiently large $K$".

```lean
/-- Let `g` tend to zero without increasing from `1` on, and let `w` be positive weights. If the
weighted occupations tend to `A` and the weighted decrements of `g` to `s > 0`, then for every
`ε > 0` the occupations are summable and, for all large `K`, the truncated occupation equals
`A / s * g K` up to `ε * g K`. -/
theorem tail_asymptotics {n g w : ℕ → ℝ} {A s ε : ℝ} (hs : 0 < s) (hε : 0 < ε)
    (hw : ∀ k, 0 < w k) (hg : ∀ k, 1 ≤ k → g (k + 1) ≤ g k) (h0 : Tendsto g atTop (𝓝 0))
    (hn : Tendsto (fun k => w k * n (k + 1)) atTop (𝓝 A))
    (hd : Tendsto (fun k => w k * (g k - g (k + 1))) atTop (𝓝 s)) :
    ∀ᶠ K in atTop, Summable n ∧ |truncatedOccupation n K - A / s * g K| ≤ ε * g K := by
  have hlim : Tendsto (fun k => |w k * n (k + 1) - A / s * (w k * (g k - g (k + 1)))|
      - ε * (w k * (g k - g (k + 1)))) atTop (𝓝 (|A - A / s * s| - ε * s)) :=
    ((hn.sub (hd.const_mul (A / s))).abs).sub (hd.const_mul ε)
  have hneg : |A - A / s * s| - ε * s < 0 := by
    rw [div_mul_cancel₀ _ hs.ne', sub_self, abs_zero]
    linarith [mul_pos hε hs]
  obtain ⟨K₀, hK₀⟩ := eventually_atTop.1 (hlim.eventually_lt_const hneg)
  filter_upwards [eventually_ge_atTop K₀, eventually_ge_atTop 1] with K hK hK1
  refine tail_comparison (fun k hk => hg k (le_trans hK1 hk)) h0 (fun k hk => ?_)
  -- divide the limiting inequality by the weight
  have hlt := hK₀ k (le_trans hK hk)
  have e : w k * n (k + 1) - A / s * (w k * (g k - g (k + 1)))
      = w k * (n (k + 1) - A / s * (g k - g (k + 1))) := by ring
  rw [e, abs_mul, abs_of_pos (hw k)] at hlt
  refine le_of_mul_le_mul_left ?_ (hw k)
  linarith
```

## The decrement of a power law

Take $g_k=k^{-s}$ and $w_k=(k+1)^{s+1}$. With $t=1/(k+1)$ we have $k=(k+1)(1-t)$, so for $k\ge1$

$$w_kd_k=(k+1)\big[(1-t)^{-s}-1\big]=\frac{(1-t)^{-s}-1}{t}\longrightarrow s.$$

The limit is the derivative of $(1-t)^{-s}$ at $t=0$. Lean uses the same difference quotient, then checks the algebraic identity.

```lean
/-- The decrement of the power law `k ^ (-s)` between `k` and `k + 1`, multiplied by
`(k + 1) ^ (s + 1)`, tends to `s`. -/
theorem tendsto_power_decrement (s : ℝ) :
    Tendsto (fun k : ℕ => ((k + 1 : ℕ) : ℝ) ^ (s + 1) *
      ((k : ℝ) ^ (-s) - ((k + 1 : ℕ) : ℝ) ^ (-s))) atTop (𝓝 s) := by
  -- the limit is the derivative of (1 - t) ^ (-s) at t = 0
  have hd : HasDerivAt (fun t : ℝ => (1 - t) ^ (-s)) s 0 := by
    have h1 : HasDerivAt (fun t : ℝ => 1 - t) (-1) 0 := (hasDerivAt_id' (0 : ℝ)).const_sub 1
    have h2 := h1.rpow_const (p := -s) (Or.inl (by norm_num))
    convert h2 using 1
    simp
  have ht : Tendsto (fun k : ℕ => 1 / ((k : ℝ) + 1)) atTop (𝓝[≠] 0) :=
    tendsto_nhdsWithin_iff.2 ⟨tendsto_one_div_add_atTop_nhds_zero_nat,
      Eventually.of_forall fun k => Set.mem_compl_singleton_iff.2 (by positivity)⟩
  refine ((hasDerivAt_iff_tendsto_slope_zero.1 hd).comp ht).congr' ?_
  filter_upwards [eventually_ge_atTop 1] with k hk
  have hk0 : (0 : ℝ) < k := by exact_mod_cast hk
  have hx : (0 : ℝ) < (k : ℝ) + 1 := by linarith
  have e1 : 1 - 1 / ((k : ℝ) + 1) = k / ((k : ℝ) + 1) := by
    rw [eq_div_iff hx.ne', sub_mul, div_mul_cancel₀ _ hx.ne']
    ring
  simp only [Function.comp_apply, zero_add, sub_zero, Real.one_rpow, smul_eq_mul, e1,
    Nat.cast_add, Nat.cast_one]
  rw [Real.div_rpow hk0.le hx.le, Real.rpow_add hx, Real.rpow_one, Real.rpow_neg hx.le,
    one_div, inv_inv, div_inv_eq_mul]
  have hp : ((k : ℝ) + 1) ^ s ≠ 0 := (Real.rpow_pos_of_pos hx s).ne'
  generalize ((k : ℝ) + 1) ^ s = u at hp ⊢
  generalize (k : ℝ) ^ (-s) = v
  linear_combination ((k : ℝ) + 1) * mul_inv_cancel₀ hp
```

## The tail law for any exponent above one

Let $k^pn_k\to A$ with $p>1$, and set $s=p-1$. Shifting the index gives $w_kn_{k+1}\to A$, so the bound above applies with $\varepsilon/2$: for all large $K$,

$$\Big|T_K-\frac AsK^{-s}\Big|\le\frac\varepsilon2K^{-s}.$$

Multiplying by $K^s$ gives

$$\Big|K^sT_K-\frac As\Big|\le\frac\varepsilon2<\varepsilon,$$

which is the limit $K^{p-1}T_K\to A/(p-1)$.

```lean
/-- If `k ^ p * n k` tends to `A` with `p > 1`, the occupations are summable and
`K ^ (p - 1)` times the truncated occupation tends to `A / (p - 1)`. -/
theorem truncatedOccupation_power_law {n : ℕ → ℝ} {p A : ℝ} (hp : 1 < p)
    (h : Tendsto (fun k : ℕ => (k : ℝ) ^ p * n k) atTop (𝓝 A)) :
    Summable n ∧ Tendsto (fun K : ℕ => (K : ℝ) ^ (p - 1) * truncatedOccupation n K)
      atTop (𝓝 (A / (p - 1))) := by
  obtain ⟨s, rfl⟩ : ∃ s, p = s + 1 := ⟨p - 1, by ring⟩
  have hs : 0 < s := by linarith
  rw [add_sub_cancel_right]
  have hg : ∀ k : ℕ, 1 ≤ k → ((k + 1 : ℕ) : ℝ) ^ (-s) ≤ (k : ℝ) ^ (-s) := by
    intro k hk
    have hk0 : (0 : ℝ) < k := by exact_mod_cast hk
    rw [Real.rpow_neg (Nat.cast_nonneg (k + 1)), Real.rpow_neg (Nat.cast_nonneg k)]
    exact inv_anti₀ (Real.rpow_pos_of_pos hk0 s)
      (Real.rpow_le_rpow hk0.le (by push_cast; linarith) hs.le)
  have h0 : Tendsto (fun k : ℕ => (k : ℝ) ^ (-s)) atTop (𝓝 0) :=
    (tendsto_rpow_neg_atTop hs).comp tendsto_natCast_atTop_atTop
  have hu : Tendsto (fun k : ℕ => ((k + 1 : ℕ) : ℝ) ^ (s + 1) * n (k + 1)) atTop (𝓝 A) :=
    h.comp (tendsto_add_atTop_nat 1)
  have hw : ∀ k : ℕ, 0 < ((k + 1 : ℕ) : ℝ) ^ (s + 1) := fun k =>
    Real.rpow_pos_of_pos (Nat.cast_pos.2 k.succ_pos) _
  have key : ∀ ε : ℝ, 0 < ε → ∀ᶠ K : ℕ in atTop, Summable n ∧
      |truncatedOccupation n K - A / s * (K : ℝ) ^ (-s)| ≤ ε * (K : ℝ) ^ (-s) :=
    fun ε hε => tail_asymptotics (g := fun k : ℕ => (k : ℝ) ^ (-s))
      (w := fun k : ℕ => ((k + 1 : ℕ) : ℝ) ^ (s + 1)) hs hε hw hg h0 hu
      (tendsto_power_decrement s)
  obtain ⟨_, hsum, _⟩ := (key 1 one_pos).exists
  refine ⟨hsum, ?_⟩
  rw [Metric.tendsto_nhds]
  intro ε hε
  filter_upwards [key (ε / 2) (half_pos hε), eventually_ge_atTop 1] with K hK hK1
  have hK0 : (0 : ℝ) < K := by exact_mod_cast hK1
  have hX : 0 < (K : ℝ) ^ s := Real.rpow_pos_of_pos hK0 s
  have hXY : (K : ℝ) ^ s * (K : ℝ) ^ (-s) = 1 := by
    rw [← Real.rpow_add hK0, add_neg_cancel, Real.rpow_zero]
  have hT := hK.2
  -- multiply the error bound by K ^ s
  generalize (K : ℝ) ^ (-s) = Y at hXY hT
  generalize (K : ℝ) ^ s = X at hX hXY ⊢
  have e : X * truncatedOccupation n K - A / s
      = X * (truncatedOccupation n K - A / s * Y) := by
    linear_combination (A / s) * hXY
  rw [Real.dist_eq, e, abs_mul, abs_of_pos hX]
  calc X * |truncatedOccupation n K - A / s * Y|
      ≤ X * (ε / 2 * Y) := mul_le_mul_of_nonneg_left hT hX.le
    _ = ε / 2 := by linear_combination (ε / 2) * hXY
    _ < ε := half_lt_self hε
```

## The cusp exponent

For $p=8/3$ we have $p-1=5/3$ and $A/(5/3)=3A/5$. The theorem reads: if $k^{8/3}n_k\to A$, then the occupations are summable and $K^{5/3}T_K\to3A/5$. It gives no error bound at a particular $K$.

```lean
/-- If `k ^ (8/3) * n k` tends to `A`, the occupations are summable and `K ^ (5/3)` times the
truncated occupation tends to `3 A / 5`. -/
theorem truncatedOccupation_cusp_law {n : ℕ → ℝ} {A : ℝ}
    (h : Tendsto (fun k : ℕ => (k : ℝ) ^ (8 / 3 : ℝ) * n k) atTop (𝓝 A)) :
    Summable n ∧ Tendsto (fun K : ℕ => (K : ℝ) ^ (5 / 3 : ℝ) * truncatedOccupation n K)
      atTop (𝓝 (3 * A / 5)) := by
  have hp : (1 : ℝ) < 8 / 3 := by norm_num
  have h1 := truncatedOccupation_power_law hp h
  have e1 : (8 / 3 : ℝ) - 1 = 5 / 3 := by norm_num
  have e2 : A / (5 / 3) = 3 * A / 5 := by ring
  rw [e1, e2] at h1
  exact h1

end

end NaturalOccupationTail
```

```lean
#print axioms NaturalOccupationTail.total_sub_retained
-- 'NaturalOccupationTail.total_sub_retained' depends on axioms: [propext, Classical.choice, Quot.sound]
#print axioms NaturalOccupationTail.truncatedOccupation_cusp_law
-- 'NaturalOccupationTail.truncatedOccupation_cusp_law' depends on axioms: [propext, Classical.choice, Quot.sound]
```

## Eight orbitals retained

As a numerical test, take $n_k=k^{-8/3}$, so $A=1$, and keep $K=8$ orbitals. These aren't the occupations of an actual system: they add up to about $1.28$, not to a whole number of electrons. Since $8^{5/3}=32$, the estimate is $0.6/32=0.01875$. Comparing the sum with integrals of $x^{-8/3}$ gives

$$0.0154\approx\tfrac35\,9^{-5/3}<T_8<\tfrac35\,8^{-5/3}=0.01875.$$

The estimate is thus somewhat too large at this $K$.

## Failure at exponent one

The condition $p>1$ can't be relaxed to $p\ge1$. For $n_k=1/k$ we have $kn_k\to1$, but the harmonic series diverges, and the occupation beyond any $K$ is infinite.
